import Mathlib

/-!
# Hydration repulsion and van der Waals attraction between a sphere and a flat film

A smooth, rigid, uncharged sphere of radius rr lies at a gap d from a thick, flat, uncharged film. Two flat plates have the energy per area W(d) = w·exp(−d/l) − a/(12πd²), with hydration strength w (an energy per area), decay length l and nonretarded Hamaker constant a. All these parameters are positive, and d and l are much smaller than rr. The Derjaguin approximation gives the sphere the energy U = 2π·rr·l·w·exp(−d/l) − a·rr/(6d), taken here as a premise. The force is −dU/dd, the negative derivative with respect to the gap d, and is repulsive when positive.

For comparison, a mistaken model uses U = w·exp(−d/l) − a·rr/(6d). It does not sum the hydration term over the sphere's surface, so there w acts as an energy of the whole particle. In either model, the threshold at a gap is the w above which the force there is repulsive.
-/

open Real

namespace HydrationRepulsionAndVanDerWaals

/-- The mistaken energy w·exp(−d/l) − a·rr/(6d) gives the force (w/l)·exp(−d/l) − a·rr/(6d²). -/
theorem force_in_mistaken_model (d l a rr w : ℝ) (hd : 0 < d) (hl : 0 < l) (ha : 0 < a) (hrr : 0 < rr) (hw : 0 < w) :
    -deriv (fun d ↦ w * exp ((-d) / l) - a * rr / (6 * d)) d = w / l * exp ((-d) / l) - a * rr / (6 * d ^ 2) := by
  have hder : HasDerivAt (fun d ↦ w * exp ((-d) / l) - a * rr / (6 * d)) _ d :=
    (((hasDerivAt_id' _).fun_neg.div_const l).exp.const_mul w).fun_sub ((hasDerivAt_const _ (a * rr)).fun_div ((hasDerivAt_id' _).const_mul 6) (by positivity))
  rw [hder.deriv]
  ring

/-- The factor exp(d/l)/d², through which the threshold depends on the gap in both models, has the logarithmic derivative 1/l − 2/d with respect to d. -/
theorem log_derivative_of_threshold_gap_factor (d l : ℝ) (hd : 0 < d) (hl : 0 < l) :
    deriv (fun d ↦ exp (d / l) / d ^ 2) d / (exp (d / l) / d ^ 2) = 1 / l - 2 / d := by
  have hder : HasDerivAt (fun d ↦ exp (d / l) / d ^ 2) _ d :=
    ((hasDerivAt_id' _).div_const l).exp.fun_div ((hasDerivAt_id' _).fun_pow 2) (by positivity)
  rw [hder.deriv]
  field_simp
  ring

/-- At the gap d = 2l, the factor exp(d/l)/d² equals e²/(4l²). -/
theorem threshold_gap_factor_at_twice_decay_length (l : ℝ) (hl : 0 < l) :
    exp (2 * l / l) / (2 * l) ^ 2 = exp 2 / (4 * l ^ 2) := by
  field_simp
  ring

/-- At d = 2l, the mistaken model's threshold a·rr·l·exp(d/l)/(6d²) equals e²·a·rr/(24l). -/
theorem mistaken_threshold_at_twice_decay_length (l a rr : ℝ) (hl : 0 < l) (ha : 0 < a) (hrr : 0 < rr) :
    a * rr * l * exp (2 * l / l) / (6 * (2 * l) ^ 2) = exp 2 * a * rr / (24 * l) := by
  field_simp
  ring

/-- The force obtained from the sphere's Derjaguin energy equals 2π·rr times the flat-plate energy per area W(d). -/
theorem derjaguin_force_eq_two_pi_radius_mul_plate_energy (d l a rr w : ℝ) (hd : 0 < d) (hl : 0 < l) (ha : 0 < a) (hrr : 0 < rr) (hw : 0 < w) :
    -deriv (fun d ↦ 2 * π * rr * l * w * exp ((-d) / l) - a * rr / (6 * d)) d = 2 * π * rr * (w * exp ((-d) / l) - a / (12 * π * d ^ 2)) := by
  have hder : HasDerivAt (fun d ↦ 2 * π * rr * l * w * exp ((-d) / l) - a * rr / (6 * d)) _ d :=
    (((hasDerivAt_id' _).fun_neg.div_const l).exp.const_mul (2 * π * rr * l * w)).fun_sub ((hasDerivAt_const _ (a * rr)).fun_div ((hasDerivAt_id' _).const_mul 6) (by positivity))
  rw [hder.deriv]
  field_simp
  ring

/-- At d = 2l, the Derjaguin threshold a·exp(d/l)/(12πd²) equals e²·a/(48πl²), which does not contain the sphere's radius. -/
theorem derjaguin_threshold_at_twice_decay_length (l a : ℝ) (hl : 0 < l) (ha : 0 < a) :
    a * exp (2 * l / l) / (12 * π * (2 * l) ^ 2) = exp 2 * a / (48 * π * l ^ 2) := by
  field_simp
  ring

/-- The mistaken threshold at d = 2l divided by the Derjaguin threshold at the same gap equals the effective area 2π·rr·l. -/
theorem threshold_ratio_eq_effective_area (l a rr : ℝ) (hl : 0 < l) (ha : 0 < a) (hrr : 0 < rr) :
    exp 2 * a * rr / (24 * l) / (exp 2 * a / (48 * π * l ^ 2)) = 2 * π * rr * l := by
  field_simp
  ring

end HydrationRepulsionAndVanDerWaals
